import Mathlib

/-!
# Filtered flicker noise in correlated double sampling

Correlated double sampling subtracts two instantaneous samples of a readout, taken a time T apart. The noise considered is stationary flicker noise with one-sided spectral density κ/f, where f is the frequency, passed through a single-pole low-pass filter with pole frequency f_c and unit gain at low frequency. The noise variance of the difference is 2κ times the integral of (1 − cos(au))/(u(1 + u²)) over u from zero to infinity, with a = 2πf_cT.

In the theorems, u = f/f_c is the frequency divided by the pole frequency, taken as positive. The factor 1/(u(1 + u²)) is the filtered flicker spectrum in units of κ/f_c. The symbol h1 stands for (1 − u²)/(1 + u²)², the first derivative of u/(1 + u²) with respect to u.
-/

open Real

namespace FilteredFlickerNoiseInCorrelatedDouble

/-- The flicker spectrum after the single-pole filter, 1/(u(1 + u²)) in scaled form, equals the unfiltered spectrum 1/u minus u/(1 + u²). -/
theorem filtered_flicker_spectrum_partial_fractions (u : ℝ) (hu : 0 < u) :
    1 / (u * (1 + u ^ 2)) = 1 / u - u / (1 + u ^ 2) := by
  field_simp
  ring

/-- The part of the scaled flicker spectrum removed by the filter, u/(1 + u²), has the derivative (1 − u²)/(1 + u²)² with respect to the scaled frequency u. -/
theorem deriv_of_spectrum_removed_by_filter (u h1 : ℝ) (hu : 0 < u) (eh1 : h1 = (1 - u ^ 2) / (1 + u ^ 2) ^ 2) :
    deriv (fun u ↦ u / (1 + u ^ 2)) u = h1 := by
  subst eh1
  have hder : HasDerivAt (fun u ↦ u / (1 + u ^ 2)) _ u :=
    (hasDerivAt_id' _).fun_div (((hasDerivAt_id' _).fun_pow 2).const_add 1) (by positivity)
  rw [hder.deriv]
  ring

end FilteredFlickerNoiseInCorrelatedDouble
